import Mathlib

/-!
# Creep and stress relaxation in a columnar film

A columnar film under equal biaxial stress creeps as atoms move between its free surface and its vertical grain boundaries. The grains are square columns that slide freely on the substrate. Surface diffusion is fast, the surface carries no load, and no atoms pass through the base of a boundary. The grain faces stay flat unless stated otherwise.

H is the film thickness, d the column width, z the height above the substrate, and v the rate at which two neighbouring grains separate through the insertion of atoms. B is boundary width × boundary diffusivity × atomic volume / (kT), and M is the biaxial modulus. For relaxation at fixed total in-plane strain, s0 is the initial film stress (the height average of the normal traction, tension positive), t the time, tauS = d·H²/(3·M·B) the decay time for flat faces, and relax the film stress at time t.
-/

open Real

namespace CreepAndStressRelaxationInA

/-- The normal traction v·(H² − z²)/(2·B) on a grain boundary has zero gradient with respect to height at the base of the film. -/
theorem traction_gradient_zero_at_base (H v B : ℝ) (hH : 0 < H) (hv : 0 < v) (hB : 0 < B) :
    deriv (fun z ↦ v * (H ^ 2 - z ^ 2) / (2 * B)) 0 = 0 := by
  have hder : HasDerivAt (fun z ↦ v * (H ^ 2 - z ^ 2) / (2 * B)) _ 0 :=
    ((((hasDerivAt_id' _).fun_pow 2).const_sub (H ^ 2)).const_mul v).div_const (2 * B)
  rw [hder.deriv]
  ring

/-- When the film stress decays as s0·exp(−t/tauS), the elastic strain rate is the negative of the creep rate 3·B·relax/(d·H²). -/
theorem elastic_strain_rate_eq_neg_creep_rate (H B d M t s0 tauS relax : ℝ) (hH : 0 < H) (hB : 0 < B) (hd : 0 < d) (hM : 0 < M)
    (ht : 0 < t) (hs0 : 0 < s0) (etauS : tauS = d * H ^ 2 / (3 * M * B))
    (erelax : relax = s0 * exp ((-t) / tauS)) :
    deriv (fun t ↦ s0 * exp ((-t) / (d * H ^ 2 / (3 * M * B)))) t / M = (-3) * B * relax / (d * H ^ 2) := by
  subst erelax etauS
  have hder : HasDerivAt (fun t ↦ s0 * exp ((-t) / (d * H ^ 2 / (3 * M * B)))) _ t :=
    ((hasDerivAt_id' _).fun_neg.div_const (d * H ^ 2 / (3 * M * B))).exp.const_mul s0
  rw [hder.deriv]
  field_simp

/-- The decay time 4·d·H²/(π²·M·B), which belongs to the slowest mode when thin horizontal slices of the grains strain independently, is 12/π² times the decay time tauS for flat faces. -/
theorem independent_slice_to_flat_face_decay_time_ratio (H B d M tauS : ℝ) (hH : 0 < H) (hB : 0 < B) (hd : 0 < d) (hM : 0 < M)
    (etauS : tauS = d * H ^ 2 / (3 * M * B)) :
    4 * d * H ^ 2 / (π ^ 2 * M * B) / tauS = 12 / π ^ 2 := by
  subst etauS
  field_simp
  ring

end CreepAndStressRelaxationInA
